import Mathlib

/-!
# Crystallisation of a growing amorphous film: decay of the amorphous fraction and the finite-speed factor

An amorphous film is deposited on a flat, seedless substrate at constant rate vx, reaching thickness vx·tx at time tx. Nuclei appear randomly and independently at constant rate Jx per unit volume. Each immediately becomes a column through the whole film, whose edge advances laterally at constant speed ux until it meets another grain. In this model the expected amorphous area fraction is p = exp(−π·Jx·vx·ux²·tx⁴/12), and an amorphous site crystallises at the rate k = π·Jx·vx·ux²·tx³/3.

If grains instead grow at speed ux in all directions, the exponent for the free surface is multiplied by g = 1 − 3·ep² + 2·ep³, where ep = vx/ux is the ratio of deposition rate to growth speed, with 0 < ep < 1. These expressions are taken as given; the theorems verify a calculus step and an algebra step.
-/

open Real

namespace CrystallisationOfAGrowingAmorphousFilm

/-- For positive Jx, ux, vx and tx, the amorphous fraction p = exp(−π·Jx·vx·ux²·tx⁴/12) has derivative −k·p with respect to the time tx, where k = π·Jx·vx·ux²·tx³/3. -/
theorem amorphous_fraction_satisfies_rate_equation (Jx ux vx tx : ℝ) (hJx : 0 < Jx) (hux : 0 < ux) (hvx : 0 < vx) (htx : 0 < tx) :
    deriv (fun tx ↦ exp ((-π) * Jx * vx * ux ^ 2 * tx ^ 4 / 12)) tx = (-(π * Jx * vx * ux ^ 2 * tx ^ 3 / 3)) * exp ((-π) * Jx * vx * ux ^ 2 * tx ^ 4 / 12) := by
  have hder : HasDerivAt (fun tx ↦ exp ((-π) * Jx * vx * ux ^ 2 * tx ^ 4 / 12)) _ tx :=
    ((((hasDerivAt_id' _).fun_pow 4).const_mul ((-π) * Jx * vx * ux ^ 2)).div_const 12).exp
  rw [hder.deriv]
  ring

/-- For a positive speed ratio ep, the polynomial g = 1 − 3·ep² + 2·ep³ equals (1 − ep)²·(1 + 2·ep). -/
theorem finite_spanning_speed_factor_factorises (ep : ℝ) (hep : 0 < ep) :
    1 - 3 * ep ^ 2 + 2 * ep ^ 3 = (1 - ep) ^ 2 * (1 + 2 * ep) := by
  ring

end CrystallisationOfAGrowingAmorphousFilm
